import Mathlib

/-!
# Thickness imprint of an adhesive void in a ground silicon wafer

A silicon wafer, bonded to a carrier, is ground flat from the back. Over a circular void of radius a in the adhesive, it bends into the void under the uniform pressure p, the excess of the pressure on the ground face over the gas pressure in the void. After elastic release, this deflection remains as excess thickness. The silicon is treated as a thin plate of uniform stiffness, clamped at the rim, with deflection p(a² − r²)²/(64D) at distance r from the void's axis.

D is the bending stiffness, Ey Young's modulus, nu Poisson's ratio and th the final thickness over the bonded region. For an isotropic plate, D = Ey·th³/(12(1 − nu²)). For a (001) wafer with in-plane stiffnesses Q₁₁, Q₁₂ and Q₆₆ along the cube axes, the effective stiffness is M = (3Q₁₁ + Q₁₂ + 2Q₆₆)/4; g1 stands for Q₁₁.
-/

open Real

namespace ThicknessImprintOfAnAdhesiveVoid

/-- The deflection profile p(a² − r²)²/(64D) has zero slope with respect to r at the rim of the void, r = a. -/
theorem deflection_slope_zero_at_rim (a p D : ℝ) (ha : 0 < a) (hp : 0 < p) (hD : 0 < D) :
    deriv (fun r ↦ p * (a ^ 2 - r ^ 2) ^ 2 / (64 * D)) a = 0 := by
  have hder : HasDerivAt (fun r ↦ p * (a ^ 2 - r ^ 2) ^ 2 / (64 * D)) _ a :=
    (((((hasDerivAt_id' _).fun_pow 2).const_sub (a ^ 2)).fun_pow 2).const_mul p).div_const (64 * D)
  rw [hder.deriv]
  ring

/-- At the centre of the void, r = 0, the deflection profile has the value pa⁴/(64D). -/
theorem deflection_at_centre (a p D : ℝ) (ha : 0 < a) (hp : 0 < p) (hD : 0 < D) :
    p * (a ^ 2 - 0 ^ 2) ^ 2 / (64 * D) = p * a ^ 4 / (64 * D) := by
  ring

/-- With the bending stiffness of an isotropic plate inserted, the central deflection pa⁴/(64D) equals 3(1 − nu²)pa⁴/(16·Ey·th³). -/
theorem central_excess_from_elastic_constants (a p nu Ey th : ℝ) (ha : 0 < a) (hp : 0 < p) (hnu : 0 < nu) (hEy : 0 < Ey) (hth : 0 < th)
    (hne : 64 * (Ey * th ^ 3 / (12 * (1 - nu ^ 2))) ≠ 0) (hne1 : 12 * (1 - nu ^ 2) ≠ 0) :
    p * a ^ 4 / (64 * (Ey * th ^ 3 / (12 * (1 - nu ^ 2)))) = 3 * (1 - nu ^ 2) * p * a ^ 4 / (16 * Ey * th ^ 3) := by
  field_simp
  ring

/-- With the isotropic values Q₁₂ = nu·g1 and Q₆₆ = (1 − nu)·g1/2, the effective stiffness M equals g1. -/
theorem effective_stiffness_isotropic_case (nu g1 : ℝ) (hnu : 0 < nu) (hg1 : 0 < g1) :
    (3 * g1 + nu * g1 + 2 * (1 - nu) * g1 / 2) / 4 = g1 := by
  ring

end ThicknessImprintOfAnAdhesiveVoid
